import Mathlib

/-!
# Hot-carrier bond breaking by three parallel power-law mechanisms

Hot carriers break interface bonds in a transistor at constant drain current I. Three mechanisms act in parallel on the same bonds, and their rates add. Each rate is a power of I, with coefficient and exponent independent of current and time.

In the first-order kinetics, t is time and Rr is the total rate, both positive. Elsewhere x = ln(I/Iₛ), with Iₛ the stress current. The exponents b1, b2, b3 are taken positive, and u1, u2, u3 are the mechanisms' positive rates at Iₛ, in a common unit. Thus Zg = u1·exp(b1·x) + u2·exp(b2·x) + u3·exp(b3·x) is the total rate at I, and u1·exp(b1·x)/Zg is the first mechanism's share of it. The quantity mean_g is the mean of the exponents weighted by the shares at I. Logarithms are natural.
-/

open Real

namespace HotCarrierBondBreakingByThree

/-- The broken fraction θ(t) = 1 − exp(−Rr·t) satisfies the first-order rate equation dθ/dt = Rr·(1 − θ). -/
theorem broken_fraction_obeys_first_order_kinetics (t Rr : ℝ) (ht : 0 < t) (hRr : 0 < Rr) :
    deriv (fun t ↦ 1 - exp ((-Rr) * t)) t = Rr * (1 - (1 - exp ((-Rr) * t))) := by
  have hder : HasDerivAt (fun t ↦ 1 - exp ((-Rr) * t)) _ t :=
    ((hasDerivAt_id' _).const_mul (-Rr)).exp.const_sub 1
  rw [hder.deriv]
  ring

/-- For three mechanisms, the derivative of the logarithm of the total rate with respect to the log current x equals mean_g, the rate-weighted mean of the exponents. -/
theorem log_rate_slope_eq_rate_weighted_mean_exponent (x b1 b2 b3 u1 u2 u3 Zg mean_g : ℝ) (hb1 : 0 < b1) (hb2 : 0 < b2) (hb3 : 0 < b3)
    (hu1 : 0 < u1) (hu2 : 0 < u2) (hu3 : 0 < u3)
    (eZg : Zg = u1 * exp (b1 * x) + u2 * exp (b2 * x) + u3 * exp (b3 * x))
    (emean_g : mean_g = (b1 * u1 * exp (b1 * x) + b2 * u2 * exp (b2 * x) + b3 * u3 * exp (b3 * x)) / Zg) :
    deriv (fun x ↦ log (u1 * exp (b1 * x) + u2 * exp (b2 * x) + u3 * exp (b3 * x))) x = mean_g := by
  subst emean_g eZg
  have hder : HasDerivAt (fun x ↦ log (u1 * exp (b1 * x) + u2 * exp (b2 * x) + u3 * exp (b3 * x))) _ x :=
    (((((hasDerivAt_id' _).const_mul b1).exp.const_mul u1).fun_add (((hasDerivAt_id' _).const_mul b2).exp.const_mul u2)).fun_add (((hasDerivAt_id' _).const_mul b3).exp.const_mul u3)).log (by positivity)
  rw [hder.deriv]
  ring

/-- The derivative of the first mechanism's share of the total rate with respect to the log current x equals that share times b1 − mean_g, its exponent minus the rate-weighted mean exponent. -/
theorem share_derivative_eq_share_mul_exponent_minus_mean (x b1 b2 b3 u1 u2 u3 Zg mean_g : ℝ) (hb1 : 0 < b1) (hb2 : 0 < b2) (hb3 : 0 < b3)
    (hu1 : 0 < u1) (hu2 : 0 < u2) (hu3 : 0 < u3)
    (eZg : Zg = u1 * exp (b1 * x) + u2 * exp (b2 * x) + u3 * exp (b3 * x))
    (emean_g : mean_g = (b1 * u1 * exp (b1 * x) + b2 * u2 * exp (b2 * x) + b3 * u3 * exp (b3 * x)) / Zg) :
    deriv (fun x ↦ u1 * exp (b1 * x) / (u1 * exp (b1 * x) + u2 * exp (b2 * x) + u3 * exp (b3 * x))) x = u1 * exp (b1 * x) / Zg * (b1 - mean_g) := by
  subst emean_g eZg
  have hder : HasDerivAt (fun x ↦ u1 * exp (b1 * x) / (u1 * exp (b1 * x) + u2 * exp (b2 * x) + u3 * exp (b3 * x))) _ x :=
    (((hasDerivAt_id' _).const_mul b1).exp.const_mul u1).fun_div (((((hasDerivAt_id' _).const_mul b1).exp.const_mul u1).fun_add (((hasDerivAt_id' _).const_mul b2).exp.const_mul u2)).fun_add (((hasDerivAt_id' _).const_mul b3).exp.const_mul u3)) (by positivity)
  rw [hder.deriv]
  field_simp

end HotCarrierBondBreakingByThree
